import Mathlib

/-!
# Honeycomb bands at the zone centre with next-nearest-neighbour hopping

Independent electrons move on an infinite, flat honeycomb lattice with nearest-neighbour distance a. Each site carries one orbital; the orbitals are orthonormal and their common on-site energy is the zero of energy. The Hamiltonian has matrix element −t between nearest neighbours and −s between next-nearest neighbours, with t and s positive, and none between sites further apart.

For a wave vector with components k_x and k_y, the two bands are E± = ±t√F − s(F − 3), where F = 3 + 2 cos(√3 k_y a) + 4 cos(3k_x a/2) cos(√3 k_y a/2). They touch where F = 0, at the Dirac energy 3s. In the theorems both components of the wave vector are 0, which is the zone centre.
-/

open Real

namespace HoneycombBandsAtTheZoneCentre

/-- At the zone centre, the energy of the upper band minus the Dirac energy is 3t − 9s. -/
theorem upper_band_at_zone_centre_minus_dirac_energy (a t s : ℝ) (ha : 0 < a) (ht : 0 < t) (hs : 0 < s) :
    t * √(3 + 2 * cos (√3 * 0 * a) + 4 * cos (3 * 0 * a / 2) * cos (√3 * 0 * a / 2)) - s * (3 + 2 * cos (√3 * 0 * a) + 4 * cos (3 * 0 * a / 2) * cos (√3 * 0 * a / 2) - 3) - 3 * s = 3 * t - 9 * s := by
  simp
  ring

/-- The Dirac energy minus the energy of the lower band at the zone centre is 3t + 9s. -/
theorem dirac_energy_minus_lower_band_at_zone_centre (a t s : ℝ) (ha : 0 < a) (ht : 0 < t) (hs : 0 < s) :
    3 * s - ((-t) * √(3 + 2 * cos (√3 * 0 * a) + 4 * cos (3 * 0 * a / 2) * cos (√3 * 0 * a / 2)) - s * (3 + 2 * cos (√3 * 0 * a) + 4 * cos (3 * 0 * a / 2) * cos (√3 * 0 * a / 2) - 3)) = 3 * t + 9 * s := by
  simp
  ring

end HoneycombBandsAtTheZoneCentre
